import Mathlib

/-!
# Gibbs energy and conversion in an equimolar volatilisation equilibrium

One mole of a reactant gas consumes one mole of a pure solid and forms one mole of a product gas, as in Ge(s) + Cl₂(g) ⇌ GeCl₂(g). The gas mixture is ideal, the temperature T and pressure p are constant, and the start is n moles of pure reactant gas with excess solid. R is the gas constant.

x is the converted fraction of the reactant gas. a, b and d are the standard chemical potentials of reactant gas, product gas and solid, each divided by RT, and q = ln(p/p°), with p° the standard pressure.

For the reaction, s = ΔS°/R and w = ΔH°/(RT), so the equilibrium constant is K = exp(s − w). The equilibrium conversion is taken as K/(1 + K), and the fall in Gibbs energy from the start to equilibrium, divided by nRT, as ln(1 + K).
-/

open Real

namespace GibbsEnergyAndConversionInAn

/-- The Gibbs energy at converted fraction x minus its initial value, divided by nRT, equals the reaction term x(b − a − d) plus the mixing terms x ln x + (1 − x) ln(1 − x). The pressure term q cancels. -/
theorem reduced_gibbs_energy_change_eq_reaction_add_mixing (x a b d q : ℝ) (hx : 0 < x) :
    (1 - x) * (a + log (1 - x) + q) + x * (b + log x + q) - x * d - (a + q) = x * (b - a - d) + x * log x + (1 - x) * log (1 - x) := by
  ring

/-- At fixed s, the derivative of the reduced Gibbs energy fall ln(1 + exp(s − w)) with respect to w, taken at w = 0, is −exp(s)/(1 + exp(s)). -/
theorem deriv_reduced_gibbs_energy_fall_at_zero_enthalpy (s : ℝ) :
    deriv (fun w ↦ log (1 + exp (s - w))) 0 = (-exp s) / (1 + exp s) := by
  have hder : HasDerivAt (fun w ↦ log (1 + exp (s - w))) _ 0 :=
    (((hasDerivAt_id' _).const_sub s).exp.const_add 1).log (by positivity)
  rw [hder.deriv]
  ring

/-- At fixed s, the derivative of the equilibrium conversion exp(s − w)/(1 + exp(s − w)) with respect to w, taken at w = 0, is −exp(s)/(1 + exp(s))². -/
theorem deriv_equilibrium_conversion_at_zero_enthalpy (s : ℝ) :
    deriv (fun w ↦ exp (s - w) / (1 + exp (s - w))) 0 = (-exp s) / (1 + exp s) ^ 2 := by
  have hder : HasDerivAt (fun w ↦ exp (s - w) / (1 + exp (s - w))) _ 0 :=
    ((hasDerivAt_id' _).const_sub s).exp.fun_div (((hasDerivAt_id' _).const_sub s).exp.const_add 1) (by positivity)
  rw [hder.deriv]
  ring

end GibbsEnergyAndConversionInAn
